import Mathlib

/-!
# Biaxial modulus and elastic energy of a plate with free faces

A plate, such as a metal membrane that hydrogen expands unevenly, has free faces and carries equal elastic strains along both in-plane directions. The strains are small and the material is linearly elastic. The biaxial modulus is the ratio of in-plane stress to in-plane elastic strain.

For a cubic crystal with a (001) surface, A11 and A12 are the elastic constants C₁₁ and C₁₂, ee is the elastic strain along each in-plane direction, and Ycub = A11 + A12 − 2·A12²/A11 is the biaxial modulus. Because the faces are free, the elastic strain normal to the plate is taken as −2·A12·ee/A11.

For an isotropic plate, Eiso is Young's modulus, nu is Poisson's ratio, and i11 and i12 are the elastic constants C₁₁ and C₁₂ expressed through Eiso and nu. The quantities A11, A12, ee, Eiso and nu are positive.
-/

open Real

namespace BiaxialModulusAndElasticEnergyOf

/-- With the isotropic elastic constants inserted, the cubic expression for the biaxial modulus becomes Young's modulus divided by one minus Poisson's ratio. -/
theorem biaxial_modulus_of_isotropic_plate (Eiso nu i11 i12 : ℝ) (hEiso : 0 < Eiso) (hnu : 0 < nu)
    (hne : (1 + nu) * (1 - 2 * nu) ≠ 0) (hne1 : i11 ≠ 0) (hne2 : 1 - nu ≠ 0)
    (ei11 : i11 = Eiso * (1 - nu) / ((1 + nu) * (1 - 2 * nu)))
    (ei12 : i12 = Eiso * nu / ((1 + nu) * (1 - 2 * nu))) :
    i11 + i12 - 2 * i12 ^ 2 / i11 = Eiso / (1 - nu) := by
  subst ei12 ei11
  grind

/-- When the normal elastic strain is −2·A12·ee/A11, the elastic energy density of the cubic plate equals the biaxial modulus times the square of the in-plane elastic strain. -/
theorem elastic_energy_density_eq_biaxial_modulus_mul_strain_sq (A11 A12 ee Ycub : ℝ) (hA11 : 0 < A11) (hA12 : 0 < A12) (hee : 0 < ee)
    (eYcub : Ycub = A11 + A12 - 2 * A12 ^ 2 / A11) :
    A11 * (ee ^ 2 + ((-2) * A12 * ee / A11) ^ 2 / 2) + A12 * (ee ^ 2 + 2 * ee * ((-2) * A12 * ee / A11)) = Ycub * ee ^ 2 := by
  subst eYcub
  field_simp
  ring

end BiaxialModulusAndElasticEnergyOf
